import Mathlib

/-!
# Single-mode step and remaining error of the frozen-exchange loop

In a hybrid-functional calculation such as HSE06 for silicon, each outer step freezes the exchange operator at a density matrix Q and minimises G = E + 2d over the density matrix P. Here E is the true energy and 2d ≥ 0 is the excess from replacing the Fock energy by its tangent at Q.

Assume converged inner loops and expand to second order about a local minimum of E with positive definite Hessian. Consider one mode, scaled so that G has unit curvature. The coordinates of P and Q, measured from the minimum, are x and y. The curvature of 2d is lsy (λ, taken positive), and that of E is 1 − lsy. With energies measured from the minimum, E = (1 − lsy)·x²/2 and d = lsy·(x − y)²/4. An outer step takes y to lsy·y.
-/

open Real

namespace SingleModeStepAndRemainingError

/-- For a single mode, the derivative of the frozen-exchange energy G = E + 2d with respect to x, at fixed y, is x − lsy·y. -/
theorem frozen_exchange_energy_derivative (x y lsy : ℝ) (hlsy : 0 < lsy) :
    deriv (fun x ↦ (1 - lsy) * x ^ 2 / 2 + lsy * (x - y) ^ 2 / 2) x = x - lsy * y := by
  have hder : HasDerivAt (fun x ↦ (1 - lsy) * x ^ 2 / 2 + lsy * (x - y) ^ 2 / 2) _ x :=
    ((((hasDerivAt_id' _).fun_pow 2).const_mul (1 - lsy)).div_const 2).fun_add (((((hasDerivAt_id' _).sub_const y).fun_pow 2).const_mul lsy).div_const 2)
  rw [hder.deriv]
  ring

/-- For a single mode with lsy ≠ 1, the energy error E remaining after the step from y to lsy·y equals 2·lsy/(1 − lsy) times that step's d = lsy·(lsy·y − y)²/4. -/
theorem single_mode_remaining_error_from_step (y lsy : ℝ) (hlsy : 0 < lsy) (hne : 1 - lsy ≠ 0) :
    (1 - lsy) * (lsy * y) ^ 2 / 2 = 2 * lsy / (1 - lsy) * (lsy * (lsy * y - y) ^ 2 / 4) := by
  field_simp
  ring

end SingleModeStepAndRemainingError
